import Mathlib

/-!
# Truncation error of the perturbation series for a quartic soft phonon

A soft phonon is modelled by one coordinate u with mass M, potential Ku²/2 + bu⁴ and harmonic frequency ω = √(K/M). Set ħ = 1, so the dimensionless coupling is g = b/(√M·K^(3/2)). The ground-state energy in units of ω is taken to obey E(g) = 1/2 + (1/π)∫₀^∞ ρ(λ)·g/(λ(λ+g)) dλ, where ρ(λ) = Im E(−λ+i0). Stopping its divergent series in g just before the smallest term of its large-order form leaves an energy error ε ≈ (√3/π)·ω·e^(−s), for s = 1/(3g) ≫ 1. This estimate is taken as given; its logarithm is ln ω − s plus a constant.

In the theorems, lam is λ (the magnitude of the negative coupling), gs is g, Ms is M, Ks is the stiffness K, and bs is the quartic coefficient b. All are positive.
-/

open Real

namespace TruncationErrorOfThePerturbationSeries

/-- The kernel g/(λ(λ+g)) of the dispersion integral equals its expansion through third order in the coupling, g/λ² − g²/λ³ + g³/λ⁴, plus the exact remainder −(g⁴/λ⁵)·λ/(λ+g). -/
theorem dispersion_kernel_third_order_expansion_with_remainder (lam gs : ℝ) (hlam : 0 < lam) (hgs : 0 < gs) :
    gs / (lam * (lam + gs)) = gs / lam ^ 2 - gs ^ 2 / lam ^ 3 + gs ^ 3 / lam ^ 4 - gs ^ 4 / lam ^ 5 * lam / (lam + gs) := by
  field_simp
  ring

/-- At fixed mass and stiffness, b times the derivative with respect to b of ln ω − s, the logarithm of the error estimate up to a constant, equals the exponent s = √M·K^(3/2)/(3b). -/
theorem log_derivative_of_error_estimate_in_quartic_coefficient_eq_exponent (Ms Ks bs : ℝ) (hMs : 0 < Ms) (hKs : 0 < Ks) (hbs : 0 < bs) :
    bs * deriv (fun bs ↦ log (√(Ks / Ms)) - √Ms * (√Ks) ^ 3 / (3 * bs)) bs = √Ms * (√Ks) ^ 3 / (3 * bs) := by
  have hder : HasDerivAt (fun bs ↦ log (√(Ks / Ms)) - √Ms * (√Ks) ^ 3 / (3 * bs)) _ bs :=
    ((hasDerivAt_const _ (√Ms * (√Ks) ^ 3)).fun_div ((hasDerivAt_id' _).const_mul 3) (by positivity)).const_sub (log (√(Ks / Ms)))
  rw [hder.deriv]
  field_simp
  ring

end TruncationErrorOfThePerturbationSeries
